import Mathlib

/-!
# Interface temperatures and speed of a melt-mediated crystallization front

A melt layer travels steadily through an amorphous film. Its leading interface melts the amorphous phase, and its trailing interface freezes the melt to crystal. The front is planar and loses no heat, and all phases share one density and one constant heat capacity per volume.

The amorphous phase melts in equilibrium at tal, the crystal at tm. The trailing interface is at tf, which the energy balance sets to the starting temperature of the film plus (latent heat of freezing − latent heat of melting)/(heat capacity), all per volume. The front speed is bc·(tm − tf) by the freezing law and ba times the excess of the leading interface temperature over tal by the melting law, with kinetic coefficients ba and bc. The leading interface is therefore at tal + bc·(tm − tf)/ba. The temperature low is the mean of tal and tm with weights ba and bc.
-/

open Real

namespace InterfaceTemperaturesAndSpeedOfA

/-- The temperature of the trailing interface minus that of the leading interface equals (ba + bc)/ba times the difference tf − low. -/
theorem interface_temperature_difference_eq (tal tm tf ba bc low : ℝ) (htal : 0 < tal) (htm : 0 < tm) (htf : 0 < tf) (hba : 0 < ba)
    (hbc : 0 < bc) (elow : low = (ba * tal + bc * tm) / (ba + bc)) :
    tf - (tal + bc * (tm - tf) / ba) = (ba + bc) / ba * (tf - low) := by
  subst elow
  field_simp
  ring

/-- With the trailing interface at the temperature low, the freezing law gives the speed ba·bc·(tm − tal)/(ba + bc). -/
theorem front_speed_at_weighted_mean_temperature (tal tm ba bc low : ℝ) (htal : 0 < tal) (htm : 0 < tm) (hba : 0 < ba) (hbc : 0 < bc)
    (elow : low = (ba * tal + bc * tm) / (ba + bc)) :
    bc * (tm - low) = ba * bc * (tm - tal) / (ba + bc) := by
  subst elow
  field_simp
  ring

end InterfaceTemperaturesAndSpeedOfA
